import Mathlib

/-!
# Point charges in a uniform positive continuum: cell energy and the value −9/(10a)

In Hartree atomic units, electrons are point charges −1 in a neutralising positive continuum. The model divides this into independent cells, each a uniform ball of charge +1 holding one electron. The ball's radius a is the Wigner–Seitz radius: (4π/3)a³n = 1 at density n. At distance u ≤ a from its centre the ball's potential is (3a² − u²)/(2a³); its self-energy is 3/(5a).

Without assuming cells, spreading each point charge over a uniform ball of arbitrary radius b gives the lower bound −3/(5b) − 3b²/(10a³) on the electrostatic energy per electron. Here the density is assumed nowhere to exceed n₀, a is the Wigner–Seitz radius of n₀, and u is the distance from the spread charge's centre. These electrostatic expressions are taken as given; the theorems are algebraic identities between them for positive a, b and u.
-/

open Real

namespace PointChargesInAUniformPositive

/-- The ball's self-energy minus its interior potential, which is the cell energy for an electron at distance u inside the ball, equals −9/(10a) + u²/(2a³). -/
theorem cell_energy_eq_constant_plus_quadratic (a u : ℝ) (ha : 0 < a) (hu : 0 < u) :
    3 / (5 * a) - (3 * a ^ 2 - u ^ 2) / (2 * a ^ 3) = (-9) / (10 * a) + u ^ 2 / (2 * a ^ 3) := by
  field_simp
  ring

/-- The potential 1/u of a unit point charge minus the expression (3b² − u²)/(2b³) for the interior potential of a uniform unit-charge ball of radius b equals (b − u)²(u + 2b)/(2b³u). -/
theorem point_minus_ball_potential_factorises (u b : ℝ) (hu : 0 < u) (hb : 0 < b) :
    1 / u - (3 * b ^ 2 - u ^ 2) / (2 * b ^ 3) = (b - u) ^ 2 * (u + 2 * b) / (2 * b ^ 3 * u) := by
  field_simp
  ring

/-- With the spreading radius b set to the Wigner–Seitz radius a, the expression −3/(5b) − 3b²/(10a³) for the lower bound on the electrostatic energy per electron equals −9/(10a). -/
theorem lower_bound_expression_at_wigner_seitz_radius (a : ℝ) (ha : 0 < a) :
    (-3) / (5 * a) - 3 * a ^ 2 / (10 * a ^ 3) = (-9) / (10 * a) := by
  field_simp
  ring

end PointChargesInAUniformPositive
